import Mathlib

/-!
# The amplification factor in early spinodal decomposition

In a binary solid with conserved diffusion, a small composition wave of wave number k evolves as exp(Rt). Without lattice misfit, the linearised Cahn–Hilliard equation gives R = −Mk²(f″ + 2κk²). Here M (Mo) is the mobility, κ (kap) is the coefficient of the gradient energy κ(∇c)², and f″ is the second derivative of the free energy density with respect to composition c at the mean composition. The theorems take G = −f″ > 0. Rs is R, Rms is its peak value, and kcs is the critical wave number.

In a coherent cubic crystal with misfit η = (1/a)da/dc, where a is the lattice parameter, f″ is replaced by f″ + 2η²Y. Along a cube axis, the modulus Y is (C₁₁ + 2C₁₂)(C₁₁ − C₁₂)/C₁₁, with stiffnesses C₁₁ and C₁₂. Em and nu are Young's modulus E and Poisson's ratio ν of an isotropic solid.
-/

open Real

namespace TheAmplificationFactorInEarlySpinodal

/-- The amplification factor −Mk²(−G + 2κk²) is zero at the critical wave number k = √(G/(2κ)). The equation is written with 1 added to both sides. -/
theorem amplification_factor_vanishes_at_critical_wave_number (kap Mo G kcs : ℝ) (hkap : 0 < kap) (hMo : 0 < Mo) (hG : 0 < G)
    (ekcs : kcs = √(G / (2 * kap))) :
    (-Mo) * kcs ^ 2 * ((-G) + 2 * kap * kcs ^ 2) + 1 = 1 := by
  subst ekcs
  grind

/-- The amplification factor −Mk²(−G + 2κk²) equals the value Rms = MG²/(8κ) minus the squared term 2Mκ(k² − G/(4κ))². -/
theorem amplification_factor_completed_square (k kap Mo G Rms Rs : ℝ) (hk : 0 < k) (hkap : 0 < kap) (hMo : 0 < Mo) (hG : 0 < G)
    (eRms : Rms = Mo * G ^ 2 / (8 * kap))
    (eRs : Rs = (-Mo) * k ^ 2 * ((-G) + 2 * kap * k ^ 2)) :
    Rs = Rms - 2 * Mo * kap * (k ^ 2 - G / (4 * kap)) ^ 2 := by
  subst eRs eRms
  field_simp
  ring

/-- With the isotropic stiffnesses C₁₁ = E(1 − ν)/[(1 + ν)(1 − 2ν)] and C₁₂ = Eν/[(1 + ν)(1 − 2ν)], the modulus Y = (C₁₁ + 2C₁₂)(C₁₁ − C₁₂)/C₁₁ equals E/(1 − ν), for positive E and ν and nonzero denominators. -/
theorem isotropic_modulus_eq_young_div_one_sub_poisson (Em nu : ℝ) (hEm : 0 < Em) (hnu : 0 < nu)
    (hne : Em * (1 - nu) / ((1 + nu) * (1 - 2 * nu)) ≠ 0)
    (hne1 : (1 + nu) * (1 - 2 * nu) ≠ 0) (hne2 : 1 - nu ≠ 0) :
    (Em * (1 - nu) / ((1 + nu) * (1 - 2 * nu)) + 2 * (Em * nu / ((1 + nu) * (1 - 2 * nu)))) * (Em * (1 - nu) / ((1 + nu) * (1 - 2 * nu)) - Em * nu / ((1 + nu) * (1 - 2 * nu))) / (Em * (1 - nu) / ((1 + nu) * (1 - 2 * nu))) = Em / (1 - nu) := by
  grind

end TheAmplificationFactorInEarlySpinodal
